import Mathlib

/-!
# Bias of the floating-gate coupling ratio estimated from subthreshold swings

A floating-gate cell's strong-inversion coupling α = a/(a+b+u) is estimated by dividing the subthreshold swing of a matched dummy transistor (floating gate driven directly) by the cell's swing at equal current. Premises: one-dimensional electrostatics, uniform doping, no interface traps, depletion approximation, constant stored charge, current exponential in surface potential.

Per channel area, a, b, u, d are the interpoly, parasitic, tunnel-oxide and depletion capacitances, and qf is the stored charge. x is the surface potential, vfb the flat-band voltage, vp the fixed potential behind b. The depletion charge has magnitude k√x, with k = √(2qεN) (elementary charge q, semiconductor permittivity ε, acceptor density N), so d = k/(2√x). Charge balance gives floating-gate voltage V = vfb+x+k√x/u and control-gate voltage ((a+b)V−b·vp+k√x−qf)/a. At two well biases, p1, p2 are the dummy's swings and p3, p4 the cell's.
-/

open Real

namespace BiasOfTheFloatingGateCoupling

/-- In weak inversion, the derivative of the floating-gate voltage with respect to the surface potential is n = 1 + d/u, where d = k/(2√x) is the depletion capacitance. -/
theorem floating_gate_voltage_slope_in_weak_inversion (u k x vfb : ℝ) (hu : 0 < u) (hk : 0 < k) (hx : 0 < x) :
    deriv (fun x ↦ vfb + x + k * √x / u) x = 1 + k / (2 * √x) / u := by
  have hder : HasDerivAt (fun x ↦ vfb + x + k * √x / u) _ x :=
    ((hasDerivAt_id' _).const_add vfb).fun_add ((((hasDerivAt_id' _).sqrt (by positivity)).const_mul k).div_const u)
  rw [hder.deriv]
  ring

/-- With n = 1 + d/u, the channel's load on the floating gate, u(1 − 1/n), equals the series combination ud/(u + d) of the tunnel-oxide and depletion capacitances. -/
theorem channel_load_eq_series_capacitance (u d : ℝ) (hu : 0 < u) (hd : 0 < d) :
    u * (1 - 1 / (1 + d / u)) = u * d / (u + d) := by
  field_simp
  ring

/-- The derivative of the floating-gate voltage divided by that of the control-gate voltage, both with respect to the surface potential and the latter nonzero, is a/(a + b + ud/(u + d)) with d = k/(2√x). This quotient is the swing estimate of the coupling ratio. -/
theorem gate_voltage_slope_ratio_in_weak_inversion (a b u k x qf vp vfb : ℝ) (ha : 0 < a) (hb : 0 < b) (hu : 0 < u) (hk : 0 < k)
    (hx : 0 < x)
    (hne : deriv (fun x ↦ ((a + b) * (vfb + x + k * √x / u) - b * vp + k * √x - qf) / a) x ≠ 0) :
    deriv (fun x ↦ vfb + x + k * √x / u) x / deriv (fun x ↦ ((a + b) * (vfb + x + k * √x / u) - b * vp + k * √x - qf) / a) x = a / (a + b + u * (k / (2 * √x)) / (u + k / (2 * √x))) := by
  have hder1 : HasDerivAt (fun x ↦ vfb + x + k * √x / u) _ x :=
    ((hasDerivAt_id' _).const_add vfb).fun_add ((((hasDerivAt_id' _).sqrt (by positivity)).const_mul k).div_const u)
  have hder2 : HasDerivAt (fun x ↦ ((a + b) * (vfb + x + k * √x / u) - b * vp + k * √x - qf) / a) _ x :=
    (((((((hasDerivAt_id' _).const_add vfb).fun_add ((((hasDerivAt_id' _).sqrt (by positivity)).const_mul k).div_const u)).const_mul (a + b)).sub_const (b * vp)).fun_add (((hasDerivAt_id' _).sqrt (by positivity)).const_mul k)).sub_const qf).div_const a
  rw [hder1.deriv, hder2.deriv]
  field_simp

/-- The relative bias of the swing estimate, δ = u/(n(a + b + u) − u) with n = 1 + d/u, has derivative −(a + b + u)/(n(a + b + u) − u)² with respect to the depletion capacitance d. -/
theorem relative_bias_derivative_in_depletion_capacitance (a b u d : ℝ) (ha : 0 < a) (hb : 0 < b) (hu : 0 < u) (hd : 0 < d)
    (hne : (1 + d / u) * (a + b + u) - u ≠ 0)
    (hne1 : ((1 + d / u) * (a + b + u) - u) ^ 2 ≠ 0) :
    deriv (fun d ↦ u / ((1 + d / u) * (a + b + u) - u)) d = (-(a + b + u)) / ((1 + d / u) * (a + b + u) - u) ^ 2 := by
  have hder : HasDerivAt (fun d ↦ u / ((1 + d / u) * (a + b + u) - u)) _ d :=
    (hasDerivAt_const _ u).fun_div (((((hasDerivAt_id' _).div_const u).const_add 1).mul_const (a + b + u)).sub_const u) hne
  rw [hder.deriv]
  field_simp
  ring

/-- For the coupling recovered from two well biases, α = (p1 − p2)/(p3 − p4) with both differences nonzero, the sum of the squared partial derivatives with respect to the four swings, divided by α², equals 2(1 + α²)/(p1 − p2)². -/
theorem two_bias_coupling_squared_relative_sensitivity (p1 p2 p3 p4 : ℝ) (hp1 : 0 < p1) (hp2 : 0 < p2) (hp3 : 0 < p3) (hp4 : 0 < p4)
    (hne : ((p1 - p2) / (p3 - p4)) ^ 2 ≠ 0) (hne1 : p3 - p4 ≠ 0) (hne2 : (p1 - p2) ^ 2 ≠ 0) :
    ((deriv (fun p1 ↦ (p1 - p2) / (p3 - p4)) p1) ^ 2 + (deriv (fun p2 ↦ (p1 - p2) / (p3 - p4)) p2) ^ 2 + (deriv (fun p3 ↦ (p1 - p2) / (p3 - p4)) p3) ^ 2 + (deriv (fun p4 ↦ (p1 - p2) / (p3 - p4)) p4) ^ 2) / ((p1 - p2) / (p3 - p4)) ^ 2 = 2 * (1 + ((p1 - p2) / (p3 - p4)) ^ 2) / (p1 - p2) ^ 2 := by
  have hder1 : HasDerivAt (fun p1 ↦ (p1 - p2) / (p3 - p4)) _ p1 :=
    ((hasDerivAt_id' _).sub_const p2).div_const (p3 - p4)
  have hder2 : HasDerivAt (fun p2 ↦ (p1 - p2) / (p3 - p4)) _ p2 :=
    ((hasDerivAt_id' _).const_sub p1).div_const (p3 - p4)
  have hder3 : HasDerivAt (fun p3 ↦ (p1 - p2) / (p3 - p4)) _ p3 :=
    (hasDerivAt_const _ (p1 - p2)).fun_div ((hasDerivAt_id' _).sub_const p4) hne1
  have hder4 : HasDerivAt (fun p4 ↦ (p1 - p2) / (p3 - p4)) _ p4 :=
    (hasDerivAt_const _ (p1 - p2)).fun_div ((hasDerivAt_id' _).const_sub p3) hne1
  rw [hder1.deriv, hder2.deriv, hder3.deriv, hder4.deriv]
  field_simp
  ring

end BiasOfTheFloatingGateCoupling
